import Mathlib

/-!
# Pair creation by a hot electron: kinetic energy and threshold

A conduction electron creates an electron–hole pair in a semiconductor, leaving two electrons and one hole. The bands are direct and parabolic; no phonon takes part, no reciprocal lattice vector is transferred, and the interaction energy between carriers is neglected. The effective masses are a for an electron and b for the hole.

In the first theorem the carriers move on a ring of circumference L, and b = 5a. Wave numbers are in units of 2π/L: 7 for the incoming electron, n1 and n2 for the final electrons, 7 − n1 − n2 for the hole. Energies are in units of ħ²(2π/L)²/(2a).

In the second, motion is along a line. P is the momentum of the incoming electron, p1 and p2 are those of the final electrons, and P − p1 − p2 is that of the hole.

In the third, (2a + b)/(a + b) is the threshold kinetic energy of the incoming electron divided by the band gap.
-/

open Real

namespace PairCreationByAHotElectron

/-- On the ring, the final kinetic energy minus 7 units is a weighted sum of the squared deviations of the wave numbers from 1 and 1 for the electrons and 5 for the hole. -/
theorem ring_final_kinetic_energy_sub_seven_eq_sum_of_squares (n1 n2 : ℝ) :
    n1 ^ 2 + n2 ^ 2 + (7 - n1 - n2) ^ 2 / 5 - 7 = (n1 - 1) ^ 2 + (n2 - 1) ^ 2 + (2 - n1 - n2) ^ 2 / 5 := by
  ring

/-- The kinetic energy of the two electrons and the hole equals that of their total mass carrying the momentum P, plus a quadratic term for each particle's deviation from the momentum it would have at the common velocity P/(2a + b). -/
theorem final_kinetic_energy_eq_common_velocity_part_add_deviations (a b P p1 p2 : ℝ) (ha : 0 < a) (hb : 0 < b) :
    p1 ^ 2 / (2 * a) + p2 ^ 2 / (2 * a) + (P - p1 - p2) ^ 2 / (2 * b) = P ^ 2 / (2 * (2 * a + b)) + (p1 - a * P / (2 * a + b)) ^ 2 / (2 * a) + (p2 - a * P / (2 * a + b)) ^ 2 / (2 * a) + (P - p1 - p2 - b * P / (2 * a + b)) ^ 2 / (2 * b) := by
  field_simp
  ring

/-- In units of the band gap, the electron threshold exceeds the gap by the electron mass divided by the sum of the electron and hole masses. -/
theorem electron_threshold_excess_over_gap (a b : ℝ) (ha : 0 < a) (hb : 0 < b) :
    (2 * a + b) / (a + b) - 1 = a / (a + b) := by
  field_simp
  ring

end PairCreationByAHotElectron
